import Mathlib

/-!
# Sputter erosion of a sloped wall with a rounded rim or foot

A vertical, uniform ion beam sputters a surface whose height varies along the horizontal position x and changes with time t. The yield depends only on the local angle of incidence; nothing is redeposited, and reflected ions remove nothing.

Two flat facets meeting at a corner have slopes p1 and p2 and vertical erosion rates R1 and R2 (height loss per time at fixed x).

For the wall, rim and foot, the vertical erosion rate is taken as v(1 + b·slope²), where v is the rate on a flat horizontal surface and b the coefficient of the squared slope. P is the slope of the wall and w the horizontal width, at t = 0, of the rounded rim or foot, which starts at x = 0. At the rim, the wall lies left of a flat top; at the foot, it lies right of a flat floor. Top and floor start at height zero.
-/

open Real

namespace SputterErosionOfASlopedWall

/-- Following a corner that moves horizontally at speed (R2 − R1)/(p2 − p1), the heights of the two facets change at the same rate. -/
theorem facet_heights_change_equally_at_corner (p1 p2 R1 R2 : ℝ) (hp1 : 0 < p1) (hp2 : 0 < p2) (hR1 : 0 < R1) (hR2 : 0 < R2)
    (hne : p2 - p1 ≠ 0) :
    p1 * (R2 - R1) / (p2 - p1) - R1 = p2 * (R2 - R1) / (p2 - p1) - R2 := by
  field_simp
  ring

/-- The height profile of the rounded rim satisfies the erosion equation: at fixed x, height is lost at the rate v(1 + b·slope²), provided the rim width w − 2vbPt is not zero. -/
theorem rounded_rim_satisfies_erosion_equation (x t v b P w : ℝ) (hx : 0 < x) (ht : 0 < t) (hv : 0 < v) (hb : 0 < b) (hP : 0 < P)
    (hw : 0 < w) (hne : 2 * (w - 2 * v * b * P * t) ≠ 0) :
    -deriv (fun t ↦ (-v) * t - P * (w - x) ^ 2 / (2 * (w - 2 * v * b * P * t))) t = v * (1 + b * (deriv (fun x ↦ (-v) * t - P * (w - x) ^ 2 / (2 * (w - 2 * v * b * P * t))) x) ^ 2) := by
  have hder1 : HasDerivAt (fun t ↦ (-v) * t - P * (w - x) ^ 2 / (2 * (w - 2 * v * b * P * t))) _ t :=
    ((hasDerivAt_id' _).const_mul (-v)).fun_sub ((hasDerivAt_const _ (P * (w - x) ^ 2)).fun_div ((((hasDerivAt_id' _).const_mul (2 * v * b * P)).const_sub w).const_mul 2) hne)
  have hder2 : HasDerivAt (fun x ↦ (-v) * t - P * (w - x) ^ 2 / (2 * (w - 2 * v * b * P * t))) _ x :=
    (((((hasDerivAt_id' _).const_sub w).fun_pow 2).const_mul P).div_const (2 * (w - 2 * v * b * P * t))).const_sub ((-v) * t)
  rw [hder1.deriv, hder2.deriv]
  field_simp
  ring

/-- At x = 2vbPt, the wall end of the rim, the height formulas of the rounded rim and the wall agree, provided the rim width w − 2vbPt is not zero. -/
theorem rim_height_eq_wall_height_at_wall_end (t v b P w : ℝ) (ht : 0 < t) (hv : 0 < v) (hb : 0 < b) (hP : 0 < P) (hw : 0 < w)
    (hne : 2 * (w - 2 * v * b * P * t) ≠ 0) :
    (-v) * t - P * (w - 2 * v * b * P * t) ^ 2 / (2 * (w - 2 * v * b * P * t)) = P * (2 * v * b * P * t) - P * w / 2 - v * (1 + b * P ^ 2) * t := by
  field_simp
  ring

/-- The height profile of the straight wall with slope P satisfies the erosion equation: at fixed x, height is lost at the rate v(1 + b·slope²). -/
theorem wall_satisfies_erosion_equation (x t v b P w : ℝ) (hx : 0 < x) (ht : 0 < t) (hv : 0 < v) (hb : 0 < b) (hP : 0 < P)
    (hw : 0 < w) :
    -deriv (fun t ↦ P * x - P * w / 2 - v * (1 + b * P ^ 2) * t) t = v * (1 + b * (deriv (fun x ↦ P * x - P * w / 2 - v * (1 + b * P ^ 2) * t) x) ^ 2) := by
  have hder1 : HasDerivAt (fun t ↦ P * x - P * w / 2 - v * (1 + b * P ^ 2) * t) _ t :=
    ((hasDerivAt_id' _).const_mul (v * (1 + b * P ^ 2))).const_sub (P * x - P * w / 2)
  have hder2 : HasDerivAt (fun x ↦ P * x - P * w / 2 - v * (1 + b * P ^ 2) * t) _ x :=
    (((hasDerivAt_id' _).const_mul P).sub_const (P * w / 2)).sub_const (v * (1 + b * P ^ 2) * t)
  rw [hder1.deriv, hder2.deriv]
  ring

/-- At x = w/2 + vbPt, the height formula of the wall gives the height of the flat top, −vt. -/
theorem wall_height_eq_top_height_at_crossing (t v b P w : ℝ) (ht : 0 < t) (hv : 0 < v) (hb : 0 < b) (hP : 0 < P) (hw : 0 < w) :
    P * (w / 2 + v * b * P * t) - P * w / 2 - v * (1 + b * P ^ 2) * t = (-v) * t := by
  ring

/-- The height profile of the rounded foot, whose width is w + 2vbPt, satisfies the erosion equation: at fixed x, height is lost at the rate v(1 + b·slope²). -/
theorem rounded_foot_satisfies_erosion_equation (x t v b P w : ℝ) (hx : 0 < x) (ht : 0 < t) (hv : 0 < v) (hb : 0 < b) (hP : 0 < P)
    (hw : 0 < w) :
    -deriv (fun t ↦ (-v) * t + P * x ^ 2 / (2 * (w + 2 * v * b * P * t))) t = v * (1 + b * (deriv (fun x ↦ (-v) * t + P * x ^ 2 / (2 * (w + 2 * v * b * P * t))) x) ^ 2) := by
  have hder1 : HasDerivAt (fun t ↦ (-v) * t + P * x ^ 2 / (2 * (w + 2 * v * b * P * t))) _ t :=
    ((hasDerivAt_id' _).const_mul (-v)).fun_add ((hasDerivAt_const _ (P * x ^ 2)).fun_div ((((hasDerivAt_id' _).const_mul (2 * v * b * P)).const_add w).const_mul 2) (by positivity))
  have hder2 : HasDerivAt (fun x ↦ (-v) * t + P * x ^ 2 / (2 * (w + 2 * v * b * P * t))) _ x :=
    ((((hasDerivAt_id' _).fun_pow 2).const_mul P).div_const (2 * (w + 2 * v * b * P * t))).const_add ((-v) * t)
  rw [hder1.deriv, hder2.deriv]
  field_simp
  ring

end SputterErosionOfASlopedWall
